import Mathlib

/-!
# Conversion of a metal oxide to its fluoride by HF containing water vapour

Pure solids and ideal gases react as MO_{zs/2} + zs HF → MF_zs + (zs/2) H₂O at temperature Ts; Rg is the gas constant, th = Rg·Ts. Conversion is favoured when qa²/qb (qa, qb: HF and water partial pressures) exceeds the threshold Q = ps·exp(2·dG0/(zs·th)). At standard pressure ps, the standard chemical potentials of oxide, fluoride, HF and water are mox, mfl, mH, mW, and the standard reaction Gibbs energy is dG0; at standard pressure ps2 it is dG0b. lam is a dilution factor. GofT and HofT are the standard reaction Gibbs energy and enthalpy at Ts, assuming constant reaction heat capacity cps; hs and ss are the standard reaction enthalpy and entropy at reference temperature Tr. For conversion in a closed, rigid, isothermal chamber with excess oxide, qa and qb are initial pressures, and the equilibrium HF pressure us is the positive root of u²+Q·u/2−Q·(qb+qa/2).
-/

open Real

namespace ConversionOfAMetalOxideTo

/-- If changing the standard pressure from ps to ps2 adds th·ln(ps2/ps) to the standard chemical potential of each gas and leaves those of the solids unchanged, the standard reaction Gibbs energy changes by −(zs/2)·th·ln(ps2/ps). -/
theorem standard_gibbs_energy_under_change_of_standard_pressure (zs th ps ps2 mox mfl mH mW dG0 dG0b : ℝ) (hzs : 0 < zs) (hth : 0 < th) (hps : 0 < ps)
    (hps2 : 0 < ps2) (edG0 : dG0 = mfl + zs * mW / 2 - mox - zs * mH)
    (edG0b : dG0b = mfl + zs * (mW + th * log (ps2 / ps)) / 2 - mox - zs * (mH + th * log (ps2 / ps))) :
    dG0b = dG0 - zs / 2 * th * log (ps2 / ps) := by
  subst edG0b edG0
  ring

/-- Dividing both the HF and the water partial pressure by lam divides the quotient qa²/qb by lam. -/
theorem dilution_divides_pressure_quotient (qa qb lam : ℝ) (hqa : 0 < qa) (hqb : 0 < qb) (hlam : 0 < lam) :
    (qa / lam) ^ 2 / (qb / lam) = qa ^ 2 / qb / lam := by
  field_simp

/-- With a constant reaction heat capacity, the standard reaction Gibbs energy minus Ts times its temperature derivative equals the standard reaction enthalpy at Ts. -/
theorem gibbs_helmholtz_for_constant_heat_capacity (Ts Tr hs ss cps GofT HofT : ℝ) (hTs : 0 < Ts) (hTr : 0 < Tr)
    (eGofT : GofT = hs - Ts * ss + cps * (Ts - Tr - Ts * log (Ts / Tr)))
    (eHofT : HofT = hs + cps * (Ts - Tr)) :
    GofT - Ts * deriv (fun Ts ↦ hs - Ts * ss + cps * (Ts - Tr - Ts * log (Ts / Tr))) Ts = HofT := by
  subst eHofT eGofT
  have hder : HasDerivAt (fun Ts ↦ hs - Ts * ss + cps * (Ts - Tr - Ts * log (Ts / Tr))) _ Ts :=
    (((hasDerivAt_id' _).mul_const ss).const_sub hs).fun_add ((((hasDerivAt_id' _).sub_const Tr).fun_sub ((hasDerivAt_id' _).fun_mul (((hasDerivAt_id' _).div_const Tr).log (by positivity)))).const_mul cps)
  rw [hder.deriv]
  field_simp
  ring

/-- With a constant reaction heat capacity, the logarithm of the threshold, ln(Q/ps) = 2·GofT/(zs·Rg·Ts), has the temperature derivative −2·HofT/(zs·Rg·Ts²). -/
theorem temperature_derivative_of_log_threshold (zs Ts Tr Rg hs ss cps HofT : ℝ) (hzs : 0 < zs) (hTs : 0 < Ts) (hTr : 0 < Tr)
    (hRg : 0 < Rg) (eHofT : HofT = hs + cps * (Ts - Tr)) :
    deriv (fun Ts ↦ 2 * (hs - Ts * ss + cps * (Ts - Tr - Ts * log (Ts / Tr))) / (zs * Rg * Ts)) Ts = (-2) * HofT / (zs * Rg * Ts ^ 2) := by
  subst eHofT
  have hder : HasDerivAt (fun Ts ↦ 2 * (hs - Ts * ss + cps * (Ts - Tr - Ts * log (Ts / Tr))) / (zs * Rg * Ts)) _ Ts :=
    (((((hasDerivAt_id' _).mul_const ss).const_sub hs).fun_add ((((hasDerivAt_id' _).sub_const Tr).fun_sub ((hasDerivAt_id' _).fun_mul (((hasDerivAt_id' _).div_const Tr).log (by positivity)))).const_mul cps)).const_mul 2).fun_div ((hasDerivAt_id' _).const_mul (zs * Rg)) (by positivity)
  rw [hder.deriv]
  field_simp
  ring

/-- At the initial HF pressure, u = qa, the closed-chamber quadratic u² + Q·u/2 − Q·(qb + qa/2) takes the value qa² − Q·qb. -/
theorem closed_chamber_quadratic_at_initial_hf_pressure (qa qb Q : ℝ) (hqa : 0 < qa) (hqb : 0 < qb) (hQ : 0 < Q) :
    qa ^ 2 + Q * qa / 2 - Q * (qb + qa / 2) = qa ^ 2 - Q * qb := by
  ring

/-- At fixed Q and qb, the derivative of the closed-chamber equilibrium HF pressure us = √(Q²/16 + Q·(qb + qa/2)) − Q/4 with respect to the initial HF pressure qa is Q/(4·us + Q). -/
theorem derivative_of_equilibrium_hf_pressure_by_initial_hf_pressure (qa qb Q us : ℝ) (hqa : 0 < qa) (hqb : 0 < qb) (hQ : 0 < Q) (hne : 4 * us + Q ≠ 0)
    (eus : us = √(Q ^ 2 / 16 + Q * (qb + qa / 2)) - Q / 4) :
    deriv (fun qa ↦ √(Q ^ 2 / 16 + Q * (qb + qa / 2)) - Q / 4) qa = Q / (4 * us + Q) := by
  subst eus
  have hder : HasDerivAt (fun qa ↦ √(Q ^ 2 / 16 + Q * (qb + qa / 2)) - Q / 4) _ qa :=
    ((((((hasDerivAt_id' _).div_const 2).const_add qb).const_mul Q).const_add (Q ^ 2 / 16)).sqrt (by positivity)).sub_const (Q / 4)
  rw [hder.deriv]
  ring

end ConversionOfAMetalOxideTo
